import Mathlib

/-!
# Etching and deposition of silicon in HCl: inversion of two rates and sensitivities of the results

Crystalline or amorphous silicon is etched or deposited through Si(s) + 2 HCl ⇌ SiCl₂ + H₂. Assume ideal gases and mass-action kinetics with detailed balance: at fixed temperature and HCl and H₂ pressures, the removal rate at SiCl₂ pressure p is af·(1 − p/psf), with forward rate af and equilibrium SiCl₂ pressure psf. A surface loses thickness at rate r at SiCl₂ pressure p1 and gains thickness at rate g at p1 + d, so d is the pressure difference. The equilibrium constant is K = x·w/y², where x, w and y are the equilibrium pressures of SiCl₂, H₂ and HCl. With temperature t and q = K(amorphous)/K(crystalline), the molar Gibbs energy of amorphous minus crystalline silicon is ΔG = R·t·log q (R: gas constant; log: natural logarithm). All variables are positive.
-/

open Real

namespace EtchingAndDepositionOfSiliconIn

/-- With af = ((p1 + d)·r + p1·g)/d and psf = ((p1 + d)·r + p1·g)/(r + g), the removal rate at the lower SiCl₂ pressure p1 equals the etch rate r. -/
theorem rate_law_gives_etch_rate_at_low_pressure (r g p1 d af psf : ℝ) (hr : 0 < r) (hg : 0 < g) (hp1 : 0 < p1) (hd : 0 < d)
    (eaf : af = ((p1 + d) * r + p1 * g) / d) (epsf : psf = ((p1 + d) * r + p1 * g) / (r + g)) :
    af * (1 - p1 / psf) = r := by
  subst epsf eaf
  field_simp
  ring

/-- With af = ((p1 + d)·r + p1·g)/d and psf = ((p1 + d)·r + p1·g)/(r + g), the removal rate at the higher SiCl₂ pressure p1 + d equals −g, that is, growth at rate g. -/
theorem rate_law_gives_growth_rate_at_high_pressure (r g p1 d af psf : ℝ) (hr : 0 < r) (hg : 0 < g) (hp1 : 0 < p1) (hd : 0 < d)
    (eaf : af = ((p1 + d) * r + p1 * g) / d) (epsf : psf = ((p1 + d) * r + p1 * g) / (r + g)) :
    af * (1 - (p1 + d) / psf) = -g := by
  subst epsf eaf
  field_simp
  ring

/-- The partial derivative of the inferred equilibrium SiCl₂ pressure with respect to the etch rate r is g·d/(r + g)². -/
theorem equilibrium_pressure_deriv_etch_rate (r g p1 d : ℝ) (hr : 0 < r) (hg : 0 < g) (hp1 : 0 < p1) (hd : 0 < d) :
    deriv (fun r ↦ ((p1 + d) * r + p1 * g) / (r + g)) r = g * d / (r + g) ^ 2 := by
  have hder : HasDerivAt (fun r ↦ ((p1 + d) * r + p1 * g) / (r + g)) _ r :=
    (((hasDerivAt_id' _).const_mul (p1 + d)).add_const (p1 * g)).fun_div ((hasDerivAt_id' _).add_const g) (by positivity)
  rw [hder.deriv]
  ring

/-- The partial derivative of the inferred equilibrium SiCl₂ pressure with respect to the growth rate g is −r·d/(r + g)². -/
theorem equilibrium_pressure_deriv_growth_rate (r g p1 d : ℝ) (hr : 0 < r) (hg : 0 < g) (hp1 : 0 < p1) (hd : 0 < d) :
    deriv (fun g ↦ ((p1 + d) * r + p1 * g) / (r + g)) g = (-r) * d / (r + g) ^ 2 := by
  have hder : HasDerivAt (fun g ↦ ((p1 + d) * r + p1 * g) / (r + g)) _ g :=
    (((hasDerivAt_id' _).const_mul p1).const_add ((p1 + d) * r)).fun_div ((hasDerivAt_id' _).const_add r) (by positivity)
  rw [hder.deriv]
  ring

/-- The squares of the partial derivatives of the logarithm of the inferred equilibrium SiCl₂ pressure with respect to r and g add up to d²·(r² + g²)/(psf²·(r + g)⁴). -/
theorem log_equilibrium_pressure_sum_sq_rate_derivs (r g p1 d psf : ℝ) (hr : 0 < r) (hg : 0 < g) (hp1 : 0 < p1) (hd : 0 < d)
    (epsf : psf = ((p1 + d) * r + p1 * g) / (r + g)) :
    (deriv (fun r ↦ log (((p1 + d) * r + p1 * g) / (r + g))) r) ^ 2 + (deriv (fun g ↦ log (((p1 + d) * r + p1 * g) / (r + g))) g) ^ 2 = d ^ 2 * (r ^ 2 + g ^ 2) / (psf ^ 2 * (r + g) ^ 4) := by
  subst epsf
  have hder1 : HasDerivAt (fun r ↦ log (((p1 + d) * r + p1 * g) / (r + g))) _ r :=
    ((((hasDerivAt_id' _).const_mul (p1 + d)).add_const (p1 * g)).fun_div ((hasDerivAt_id' _).add_const g) (by positivity)).log (by positivity)
  have hder2 : HasDerivAt (fun g ↦ log (((p1 + d) * r + p1 * g) / (r + g))) _ g :=
    ((((hasDerivAt_id' _).const_mul p1).const_add ((p1 + d) * r)).fun_div ((hasDerivAt_id' _).const_add r) (by positivity)).log (by positivity)
  rw [hder1.deriv, hder2.deriv]
  field_simp
  ring

/-- At fixed SiCl₂ and H₂ pressures, the HCl pressure y times the derivative of log K with respect to y equals −2. -/
theorem log_equilibrium_constant_hcl_sensitivity_eq_neg_two (x w y : ℝ) (hx : 0 < x) (hw : 0 < w) (hy : 0 < y) :
    y * deriv (fun y ↦ log (x * w / y ^ 2)) y = -2 := by
  have hder : HasDerivAt (fun y ↦ log (x * w / y ^ 2)) _ y :=
    ((hasDerivAt_const _ (x * w)).fun_div ((hasDerivAt_id' _).fun_pow 2) (by positivity)).log (by positivity)
  rw [hder.deriv]
  field_simp
  ring

/-- With the ratio q of the equilibrium constants held fixed, the derivative of ΔG/R = t·log q with respect to the temperature t equals ΔG/R divided by t. -/
theorem gibbs_difference_deriv_temperature_at_fixed_ratio (t q : ℝ) (ht : 0 < t) (hq : 0 < q) :
    deriv (fun t ↦ t * log q) t = t * log q / t := by
  have hder : HasDerivAt (fun t ↦ t * log q) _ t :=
    (hasDerivAt_id' _).mul_const (log q)
  rw [hder.deriv]
  field_simp

/-- The squares of the partial derivatives of the inferred forward rate with respect to r and g add up to ((p1 + d)² + p1²)/d². -/
theorem forward_rate_sum_sq_rate_derivs (r g p1 d : ℝ) (hr : 0 < r) (hg : 0 < g) (hp1 : 0 < p1) (hd : 0 < d) :
    (deriv (fun r ↦ ((p1 + d) * r + p1 * g) / d) r) ^ 2 + (deriv (fun g ↦ ((p1 + d) * r + p1 * g) / d) g) ^ 2 = ((p1 + d) ^ 2 + p1 ^ 2) / d ^ 2 := by
  have hder1 : HasDerivAt (fun r ↦ ((p1 + d) * r + p1 * g) / d) _ r :=
    (((hasDerivAt_id' _).const_mul (p1 + d)).add_const (p1 * g)).div_const d
  have hder2 : HasDerivAt (fun g ↦ ((p1 + d) * r + p1 * g) / d) _ g :=
    (((hasDerivAt_id' _).const_mul p1).const_add ((p1 + d) * r)).div_const d
  rw [hder1.deriv, hder2.deriv]
  ring

end EtchingAndDepositionOfSiliconIn
